import Mathlib

/-!
# Spin-deviation energies and magnon stiffness in an easy-axis ferromagnet

Spins on a lattice are coupled to their nearest neighbours. Each pair, counted once, has the energy −J Sᵢ·Sⱼ − lam SᵢᶻSⱼᶻ, with spins in units of ħ. J > 0 is the isotropic exchange constant, and lam > 0 is the additional coupling that makes z the easy axis.

The first two theorems concern a single pair of spins 3/2. Aligned along +z, it has the energy −(J + lam)·9/4. One spin deviation lowers the pair's total Sᶻ by one unit and can be shared symmetrically or antisymmetrically between the two sites.

The last theorem concerns a honeycomb lattice of spins of length S. Here a is the lattice constant, the length of the shortest lattice translation, and the area per spin is √3a²/4. Magnons are treated as free bosons, and the lowest branch at small wavevector q has the energy Δ + Dq², with gap Δ and stiffness D = JSa²/4.
-/

open Real

namespace SpinDeviationEnergiesAndMagnonStiffness

/-- For a pair of spins 3/2 sharing one deviation symmetrically, the energy −(J + lam)·3/4 − J·3/2 lies lam·3/2 above that of the aligned pair. -/
theorem symmetric_deviation_energy_spin_three_halves (J lam : ℝ) (hJ : 0 < J) (hlam : 0 < lam) :
    (-(J + lam)) * 3 / 4 - J * 3 / 2 = (-(J + lam)) * 9 / 4 + lam * 3 / 2 := by
  ring

/-- For a pair of spins 3/2 sharing one deviation antisymmetrically, the energy −(J + lam)·3/4 + J·3/2 lies (2J + lam)·3/2 above that of the aligned pair. -/
theorem antisymmetric_deviation_energy_spin_three_halves (J lam : ℝ) (hJ : 0 < J) (hlam : 0 < lam) :
    (-(J + lam)) * 3 / 4 + J * 3 / 2 = (-(J + lam)) * 9 / 4 + (2 * J + lam) * 3 / 2 := by
  ring

/-- On the honeycomb lattice, the magnon stiffness JSa²/4 divided by the area per spin √3a²/4 equals JS/√3. -/
theorem honeycomb_stiffness_per_spin_area (J S a : ℝ) (hJ : 0 < J) (hS : 0 < S) (ha : 0 < a) :
    J * S * a ^ 2 / 4 / (√3 * a ^ 2 / 4) = J * S / √3 := by
  field_simp

end SpinDeviationEnergiesAndMagnonStiffness
